import Mathlib

/-!
# Mean speed and kinetic energy of hydrogen atoms from a splitting molecular ion

A molecular ion H₂⁺ or H₃⁺ strikes a surface and splits into hydrogen atoms of equal mass, with a release of kinetic energy. Here v is the speed of the ion before splitting, which is also the speed of the centre of mass afterwards, and u is the speed of one atom relative to the centre of mass. The direction of this relative velocity is random and isotropic. For u < v, averaging the atom's total speed over all directions gives the quotient ((v + u)³ − (v − u)³)/(6vu). The number of other atoms is n, so n = 1 for H₂⁺ and n = 2 for H₃⁺. If they move together, momentum balance gives each of them the speed u/n in the centre-of-mass frame. Kinetic energies are divided by the mass of one atom.
-/

open Real

namespace MeanSpeedAndKineticEnergyOf

/-- The quotient ((v + u)³ − (v − u)³)/(6vu), which for u < v is the mean speed of an atom over all directions, equals v + u²/(3v). -/
theorem mean_speed_quotient_eq_speed_add_correction (v u : ℝ) (hv : 0 < v) (hu : 0 < u) :
    ((v + u) ^ 3 - (v - u) ^ 3) / (6 * v * u) = v + u ^ 2 / (3 * v) := by
  field_simp
  ring

/-- In the centre-of-mass frame, one atom of speed u and n other atoms of speed u/n have together the kinetic energy (u²/2)(n + 1)/n, divided by the mass of one atom. -/
theorem kinetic_energy_of_atom_and_others_moving_together (u n : ℝ) (hu : 0 < u) (hn : 0 < n) :
    u ^ 2 / 2 + n * (u / n) ^ 2 / 2 = u ^ 2 / 2 * (n + 1) / n := by
  field_simp

end MeanSpeedAndKineticEnergyOf
